import Mathlib

/-!
# Electron kinetic energy and radius in velocity-map imaging

In velocity-map imaging of photoelectrons, an electron of speed v belongs to a shell of radius κv in velocity space drawn to the scale of the image. The constant κ is the same for all electrons of an image, and the radius is measured from the point for zero velocity. With the kinetic energy mₑv²/2, where mₑ is the electron mass, the energy at a given radius is k times the radius squared, and k = mₑ/(2κ²). En is the kinetic energy of an electron. Rs is the radius at the centre of the radial profile of one photoelectron line, and ws is the full width of this profile, a length smaller than 2·Rs.
-/

open Real

namespace ElectronKineticEnergyAndRadiusIn

/-- The derivative of the radius √(En/k) with respect to the kinetic energy En is 1 divided by 2k times the radius. -/
theorem deriv_radius_wrt_kinetic_energy (k En : ℝ) (hk : 0 < k) (hEn : 0 < En) :
    deriv (fun En ↦ √(En / k)) En = 1 / (2 * k * √(En / k)) := by
  have hder : HasDerivAt (fun En ↦ √(En / k)) _ En :=
    ((hasDerivAt_id' _).div_const k).sqrt (by positivity)
  rw [hder.deriv]
  ring

/-- The kinetic energies at the outer and inner edges of the radial profile differ by 2·ws/Rs times k·Rs², the kinetic energy at its centre. -/
theorem energy_width_of_radial_profile (k Rs ws : ℝ) (hk : 0 < k) (hRs : 0 < Rs) (hws : 0 < ws) :
    k * ((Rs + ws / 2) ^ 2 - (Rs - ws / 2) ^ 2) = 2 * (k * Rs ^ 2) * ws / Rs := by
  field_simp
  ring

end ElectronKineticEnergyAndRadiusIn
